import Mathlib

/-!
# Transmission and zero-temperature conductance of a quantum point contact

A constriction in a Cu filament in SiO₂ carries current through N identical, spin-degenerate channels. In each channel, electrons cross an inverted parabolic barrier of height ph, which the voltage leaves unchanged. Energies are measured from the equilibrium Fermi level. An electron of energy ep is transmitted with probability 1/(1 + exp(−al·(ep − ph))), where al = (π²t/h)·√(2m/ph), t is the barrier width at the equilibrium Fermi level, m the electron mass and h Planck's constant. The voltage across the constriction times the elementary charge e is the energy v. It sets the left reservoir level to bb·v and the right one to −(1 − bb)·v, where bb is the fraction of v by which the left level is raised. The reduced current is the zero-temperature Landauer current divided by 2eN/h.
-/

open Real

namespace TransmissionAndZeroTemperatureConductanceOf

/-- The derivative of the transmission probability with respect to the electron energy is al times the transmission probability times one minus the transmission probability. -/
theorem deriv_transmission_eq_mul_one_sub (al ph ep : ℝ) (hal : 0 < al) (hph : 0 < ph) :
    deriv (fun ep ↦ 1 / (1 + exp ((-al) * (ep - ph)))) ep = al / (1 + exp ((-al) * (ep - ph))) * (1 - 1 / (1 + exp ((-al) * (ep - ph)))) := by
  have hder : HasDerivAt (fun ep ↦ 1 / (1 + exp ((-al) * (ep - ph)))) _ ep :=
    (hasDerivAt_const _ 1).fun_div ((((hasDerivAt_id' _).sub_const ph).const_mul (-al)).exp.const_add 1) (by positivity)
  rw [hder.deriv]
  field_simp
  ring

/-- The derivative of the reduced current with respect to v is the sum of the transmission probabilities at the left and right reservoir levels, weighted by bb and 1 − bb. -/
theorem deriv_reduced_current_eq_weighted_transmissions (al ph v bb : ℝ) (hal : 0 < al) (hph : 0 < ph) (hv : 0 < v) (hbb : 0 < bb) :
    deriv (fun v ↦ v + log ((1 + exp (al * (ph - bb * v))) / (1 + exp (al * (ph + (1 - bb) * v)))) / al) v = bb / (1 + exp (al * (ph - bb * v))) + (1 - bb) / (1 + exp (al * (ph + (1 - bb) * v))) := by
  have hder : HasDerivAt (fun v ↦ v + log ((1 + exp (al * (ph - bb * v))) / (1 + exp (al * (ph + (1 - bb) * v)))) / al) _ v :=
    (hasDerivAt_id' _).fun_add ((((((((hasDerivAt_id' _).const_mul bb).const_sub ph).const_mul al).exp.const_add 1).fun_div (((((hasDerivAt_id' _).const_mul (1 - bb)).const_add ph).const_mul al).exp.const_add 1) (by positivity)).log (by positivity)).div_const al)
  rw [hder.deriv]
  field_simp
  ring

end TransmissionAndZeroTemperatureConductanceOf
